import Mathlib

/-!
# How l drops out of the fine-structure shift of a hydrogenic ion

One electron is bound to a fixed point nucleus of charge Z, in Hartree atomic units with fine-structure constant α. Its principal, orbital and total angular momentum quantum numbers are n, l and j. The theorems treat l as a positive real number. For l > 0 the Darwin shift vanishes, and the other first-order shifts of the Pauli Hamiltonian are taken as given. As multiples of the common factor −Z⁴α²/(2n³), they are:

mass–velocity: 1/(l + ½) − 3/(4n);
spin–orbit for j = l + ½: −1/[2(l + ½)(l + 1)];
spin–orbit for j = l − ½: +1/[2l(l + ½)].

The theorems are the algebraic steps that add the l-dependent part of the mass–velocity term, 1/(l + ½), to the spin–orbit term. In both cases the sum equals 1/(j + ½).
-/

open Real

namespace HowLDropsOutOfThe

/-- For l > 0 and j = l + ½, the mass–velocity part 1/(l + ½) and the spin–orbit term −1/[2(l + ½)(l + 1)] add up to 1/(l + 1), which is 1/(j + ½). -/
theorem mass_velocity_spin_orbit_sum_for_j_eq_l_plus_half (l : ℝ) (hl : 0 < l) :
    1 / (l + 1 / 2) - 1 / (2 * (l + 1 / 2) * (l + 1)) = 1 / (l + 1) := by
  field_simp
  ring

/-- For l > 0 and j = l − ½, the mass–velocity part 1/(l + ½) and the spin–orbit term 1/[2l(l + ½)] add up to 1/l, which is 1/(j + ½). -/
theorem mass_velocity_spin_orbit_sum_for_j_eq_l_minus_half (l : ℝ) (hl : 0 < l) :
    1 / (l + 1 / 2) + 1 / (2 * l * (l + 1 / 2)) = 1 / l := by
  field_simp

end HowLDropsOutOfThe
